import Mathlib

/-!
# Stresses in a five-fold twinned particle modelled as a cylinder

Five segments of an fcc crystal, joined by twin planes around a common axis, leave a small angular gap. Closing it strains the particle, which is modelled here as a long cylinder of radius Rc with a stress-free lateral surface. Elasticity is linear and isotropic, the gap is treated to first order, and there is no axial strain. Tension counts as positive.

r is the distance from the axis, kap the gap angle divided by 2π, lam the Lamé constant λ, and Gs the shear modulus. The radial displacement is u(r) = kap · r · (Gs/(lam + 2 Gs) · log(r/Rc) − 1/2), with the natural logarithm. The radial strain is du/dr, and the hoop strain is u/r + kap.
-/

open Real

namespace StressesInAFiveFoldTwinned

/-- For the displacement u, the radial stress (lam + 2 Gs) · du/dr + lam · (u/r + kap) equals 2 Gs · kap · (lam + Gs)/(lam + 2 Gs) · log(r/Rc). -/
theorem radial_stress_from_displacement (r Rc kap lam Gs : ℝ) (hr : 0 < r) (hRc : 0 < Rc) (hkap : 0 < kap) (hlam : 0 < lam)
    (hGs : 0 < Gs) :
    (lam + 2 * Gs) * deriv (fun r ↦ kap * r * (Gs / (lam + 2 * Gs) * log (r / Rc) - 1 / 2)) r + lam * (kap * (Gs / (lam + 2 * Gs) * log (r / Rc) - 1 / 2) + kap) = 2 * Gs * kap * (lam + Gs) / (lam + 2 * Gs) * log (r / Rc) := by
  have hder : HasDerivAt (fun r ↦ kap * r * (Gs / (lam + 2 * Gs) * log (r / Rc) - 1 / 2)) _ r :=
    ((hasDerivAt_id' _).const_mul kap).fun_mul (((((hasDerivAt_id' _).div_const Rc).log (by positivity)).const_mul (Gs / (lam + 2 * Gs))).sub_const (1 / 2))
  rw [hder.deriv]
  field_simp
  ring

/-- For the displacement u, the hoop stress lam · du/dr + (lam + 2 Gs) · (u/r + kap) equals 2 Gs · kap · (lam + Gs)/(lam + 2 Gs) · (log(r/Rc) + 1). -/
theorem hoop_stress_from_displacement (r Rc kap lam Gs : ℝ) (hr : 0 < r) (hRc : 0 < Rc) (hkap : 0 < kap) (hlam : 0 < lam)
    (hGs : 0 < Gs) :
    lam * deriv (fun r ↦ kap * r * (Gs / (lam + 2 * Gs) * log (r / Rc) - 1 / 2)) r + (lam + 2 * Gs) * (kap * (Gs / (lam + 2 * Gs) * log (r / Rc) - 1 / 2) + kap) = 2 * Gs * kap * (lam + Gs) / (lam + 2 * Gs) * (log (r / Rc) + 1) := by
  have hder : HasDerivAt (fun r ↦ kap * r * (Gs / (lam + 2 * Gs) * log (r / Rc) - 1 / 2)) _ r :=
    ((hasDerivAt_id' _).const_mul kap).fun_mul (((((hasDerivAt_id' _).div_const Rc).log (by positivity)).const_mul (Gs / (lam + 2 * Gs))).sub_const (1 / 2))
  rw [hder.deriv]
  field_simp
  ring

/-- The derivative of r · log(r/Rc) with respect to r is log(r/Rc) + 1. This is the radial equilibrium condition, d(r · radial stress)/dr = hoop stress, with the common prefactor of the two stresses divided out. -/
theorem radial_equilibrium_without_prefactor (r Rc : ℝ) (hr : 0 < r) (hRc : 0 < Rc) :
    deriv (fun r ↦ r * log (r / Rc)) r = log (r / Rc) + 1 := by
  have hder : HasDerivAt (fun r ↦ r * log (r / Rc)) _ r :=
    (hasDerivAt_id' _).fun_mul (((hasDerivAt_id' _).div_const Rc).log (by positivity))
  rw [hder.deriv]
  field_simp

end StressesInAFiveFoldTwinned
